import Mathlib

/-!
# Residual rotation variance under sparse overlay metrology

In lithography, the intrafield rotation of an exposed layer drifts from lot to lot as a random walk with step variance Qn. Each lot is measured with probability p, independently of everything else, and a reading has noise variance Vn. After a measured lot, the correction changes by the gain L times the measured residual rotation; after an unmeasured lot it stays as it was. Drift steps and reading errors have zero mean and are independent. Pf is the steady variance of the residual rotation, that is, of the rotation left after correction. G is the fixed gain of least steady variance, given by G²/(1 − G) = Qn/(p·Vn). With it, the mean drift variance gathered between readings, Qn/p, is written as Vn·G²/(1 − G).
-/

open Real

namespace ResidualRotationVarianceUnderSparseOverlay

/-- The residual variance Pf = (L²·Vn + Qn/p)/(L·(2 − L)) is carried over unchanged from one lot to the next when lots are measured with probability p. -/
theorem steady_variance_unchanged_by_lot_update (L p Vn Qn Pf : ℝ) (hL : 0 < L) (hp : 0 < p) (hVn : 0 < Vn) (hQn : 0 < Qn)
    (hne : L * (2 - L) ≠ 0) (ePf : Pf = (L ^ 2 * Vn + Qn / p) / (L * (2 - L))) :
    p * ((1 - L) ^ 2 * Pf + L ^ 2 * Vn) + (1 - p) * Pf + Qn = Pf := by
  subst ePf
  grind

/-- The steady residual variance at gain L, minus the value Vn·G/(1 − G) that belongs to gain G, equals Vn·(L − G)²/((1 − G)·L·(2 − L)). -/
theorem variance_difference_eq_squared_gain_offset (L G Vn : ℝ) (hL : 0 < L) (hG : 0 < G) (hVn : 0 < Vn) (hne : L * (2 - L) ≠ 0)
    (hne1 : 1 - G ≠ 0) (hne2 : (1 - G) * L * (2 - L) ≠ 0) :
    (L ^ 2 * Vn + Vn * G ^ 2 / (1 - G)) / (L * (2 - L)) - Vn * G / (1 - G) = Vn * (L - G) ^ 2 / ((1 - G) * L * (2 - L)) := by
  grind

end ResidualRotationVarianceUnderSparseOverlay
